import Mathlib

/-!
# First correction to the x⁻⁴ tail of the local-energy distribution in hydrogen

Consider a hydrogen atom with a fixed nucleus, in Hartree atomic units, and the trial function ψ = exp(−a·r) with a > 0, a ≠ 1. Its local energy is E_L = −a²/2 + cc/r, where cc = a − 1. With configurations drawn from |ψ|², the shifted energy x = E_L + a²/2 has the sign of cc and the density

P = 4a³|a − 1|³ x⁻⁴ exp(−2a·cc/x),

which is taken as given. The variable q is a reciprocal energy: q = 1/x in the first theorem and q = 1/E_L in the second. Each theorem differentiates, with respect to q, the ratio of P to its leading power law 4a³|a − 1|³q⁴. The derivative at q = 0 is the coefficient of the first correction to that power law.
-/

open Real

namespace FirstCorrectionToTheXTail

/-- For a > 0 and cc > 0, the ratio exp(−2a·cc·q) of the density to its leading power law in the shifted energy x has derivative −2a·cc with respect to q = 1/x at q = 0. -/
theorem first_tail_correction_in_shifted_energy (a cc : ℝ) (ha : 0 < a) (hcc : 0 < cc) :
    deriv (fun q ↦ exp ((-2) * a * cc * q)) 0 = (-2) * a * cc := by
  have hder : HasDerivAt (fun q ↦ exp ((-2) * a * cc * q)) _ 0 :=
    ((hasDerivAt_id' _).const_mul ((-2) * a * cc)).exp
  rw [hder.deriv]
  norm_num

/-- For a > 0, the ratio (1 + a²q/2)⁻⁴ · exp(−2a(a − 1)q/(1 + a²q/2)) of the density to its leading power law in the unshifted local energy E_L has derivative −2a(2a − 1) with respect to q = 1/E_L at q = 0. -/
theorem first_tail_correction_in_local_energy (a : ℝ) (ha : 0 < a) (hne : (1 + a ^ 2 * 0 / 2) ^ 4 ≠ 0) (hne1 : 1 + a ^ 2 * 0 / 2 ≠ 0) :
    deriv (fun q ↦ 1 / (1 + a ^ 2 * q / 2) ^ 4 * exp ((-2) * a * (a - 1) * q / (1 + a ^ 2 * q / 2))) 0 = (-2) * a * (2 * a - 1) := by
  have hder : HasDerivAt (fun q ↦ 1 / (1 + a ^ 2 * q / 2) ^ 4 * exp ((-2) * a * (a - 1) * q / (1 + a ^ 2 * q / 2))) _ 0 :=
    ((hasDerivAt_const _ 1).fun_div (((((hasDerivAt_id' _).const_mul (a ^ 2)).div_const 2).const_add 1).fun_pow 4) (by positivity)).fun_mul (((hasDerivAt_id' _).const_mul ((-2) * a * (a - 1))).fun_div ((((hasDerivAt_id' _).const_mul (a ^ 2)).div_const 2).const_add 1) (by positivity)).exp
  rw [hder.deriv]
  simp
  ring

end FirstCorrectionToTheXTail
